import Mathlib

/-!
# Spin coupling in graphene: same-sublattice prefactor and a Green function denominator

Two static spins sit on sites of undoped graphene and couple with strength J to the electron spin on their own site. The electrons do not interact and hop between nearest neighbours with amplitude −tt. The coupling between the spins is taken to second order in J, at long distance with bands linearized at the two valleys K and K′.

aa is the bond length, rr the distance between the spins, Ac the unit cell area and vv = 3·tt·aa/2 the slope of the linear bands (energy times length). The number π²/32 is the value taken for ∫₀^∞ y²K₀(y)² dy, with K₀ a modified Bessel function.

For the full band, x is 10·ω/tt at the imaginary energy iω from the band centre, and u = √3·kₓ·aa/2, with kₓ the wavevector component along the zigzag direction. cu is cos u; Au and Su are the combinations of x and cu given in the theorem.
-/

open Real

namespace SpinCouplingInGrapheneSameSublattice

/-- With the cell area and band slope of graphene inserted, the prefactor of the long-distance same-sublattice coupling equals 9/(256π·tt)·(aa/rr)³. This is the magnitude per J², without the valley factor 1 + cos[(K − K′)·R], where R is the vector between the spins. -/
theorem same_sublattice_coupling_prefactor (tt aa rr Ac vv : ℝ) (htt : 0 < tt) (haa : 0 < aa) (hrr : 0 < rr)
    (eAc : Ac = 3 * √3 * aa ^ 2 / 2) (evv : vv = 3 * tt * aa / 2) :
    1 / 2 * 2 * (Ac / (2 * π * vv ^ 2)) ^ 2 * (vv / rr) ^ 3 * (π ^ 2 / 32) / π = 9 / (256 * π * tt) * (aa / rr) ^ 3 := by
  subst evv eAc
  field_simp
  rw [Real.sq_sqrt (by positivity)]
  ring

/-- The square of Su, defined as the root of a product of two sums of squares, equals Au² − 16·cu². -/
theorem green_function_denominator_sq_eq (x u cu Au Su : ℝ) (hx : 0 < x) (hu : 0 < u) (ecu : cu = cos u)
    (eAu : Au = (x / 10) ^ 2 + 1 + 4 * cu ^ 2)
    (eSu : Su = √(((x / 10) ^ 2 + (1 - 2 * cu) ^ 2) * ((x / 10) ^ 2 + (1 + 2 * cu) ^ 2))) :
    Su ^ 2 = Au ^ 2 - 16 * cu ^ 2 := by
  subst eSu eAu ecu
  rw [Real.sq_sqrt (by positivity)]
  ring

end SpinCouplingInGrapheneSameSublattice
